import Mathlib

/-!
# Saturation fluence of a deep round hole in molecular flow

A round hole of open diameter d and depth L is exposed to a gas that saturates its surface at K molecules per area. The model assumes quasi-steady molecular flow, fixed geometry, unit sticking until saturation, diffuse re-emission afterwards, and a sharp saturation front at depth x; the floor fills after the wall. Knudsen diffusion is applied up to both ends, with zero wall emission at the front and the flux leaving the mouth equal to the wall emission there. The fraction of entering molecules reaching the front is then W = 1/(1 + 3x/(4d)).

Symbols: f = F/K, with F the fluence at the mouth (molecules per area); xi = x/d, the front depth in diameters (for x ≤ L); a = L/d, the aspect ratio; Ga = F_sat/K, with F_sat the fluence that saturates wall and floor.
-/

open Real

namespace SaturationFluenceOfADeepRound

/-- For a reduced fluence f > 0, the front depth xi = (−4 + √(16 + 6f))/3 satisfies the fluence equation 4·xi + 3·xi²/2 = f. -/
theorem front_depth_solves_fluence_equation (f xi : ℝ) (hf : 0 < f) (exi : xi = ((-4) + √(16 + 6 * f)) / 3) :
    4 * xi + 3 * xi ^ 2 / 2 = f := by
  subst exi
  grind

/-- For f > 0, the front depth xi = (−4 + √(16 + 6f))/3 satisfies (dxi/df)·4·(1 + 3·xi/4) = 1. This is the balance between the molecules that reach the front and those the wall takes up, in reduced form. -/
theorem front_depth_satisfies_wall_uptake_balance (f xi : ℝ) (hf : 0 < f) (exi : xi = ((-4) + √(16 + 6 * f)) / 3) :
    deriv (fun f ↦ ((-4) + √(16 + 6 * f)) / 3) f * 4 * (1 + 3 * xi / 4) = 1 := by
  subst exi
  have hder : HasDerivAt (fun f ↦ ((-4) + √(16 + 6 * f)) / 3) _ f :=
    (((((hasDerivAt_id' _).const_mul 6).const_add 16).sqrt (by positivity)).const_add (-4)).div_const 3
  rw [hder.deriv]
  field_simp
  ring

/-- For a > 0 and the reduced saturation fluence Ga = 1 + 19a/4 + 3a²/2, twice Ga exceeds 19a/4 + 3a² by 2 + 19a/4. Here 19a/4 + 3a² is the numerator and Ga the denominator of the sensitivity exponent (a/Ga)·dGa/da. -/
theorem sensitivity_exponent_twice_denominator_minus_numerator (a Ga : ℝ) (ha : 0 < a) (eGa : Ga = 1 + 19 * a / 4 + 3 * a ^ 2 / 2) :
    2 * Ga - (19 * a / 4 + 3 * a ^ 2) = 2 + 19 * a / 4 := by
  subst eGa
  ring

end SaturationFluenceOfADeepRound
